import Mathlib

/-!
# Steady diffusion of copper ions in a cylindrical via plated at uniform current density

A cylindrical via of radius a and depth l is plated with copper. Ions move by steady diffusion alone, with constant diffusivity D, and the concentration across the mouth is held at cm. Sidewall and floor carry the same current density i, all depositing copper. The gradient g = i/(nFD) is the consumed flux divided by D, with n electrons per ion and Faraday constant F. The coordinate z is the depth below the mouth (floor at z = l), and r is the distance from the axis.

The cross-sectional mean concentration is c̄(z) = cm − g(z + (2lz − z²)/a). The local concentration is written as an explicit part, c̄(z) − g(r²/(2a) − a/4), plus a correction. The symbol w denotes the correction's value at the mouth, g(r²/(2a) − a/4). The quantities a, l, g and cm are positive.
-/

open Real

namespace SteadyDiffusionOfCopperIonsIn

/-- The mean concentration satisfies −πa² dc̄/dz = g(πa² + 2πa(l − z)): diffusion through the cross-section at depth z matches the consumption on the floor and on the sidewall below it, both divided by D. -/
theorem mean_profile_satisfies_flux_balance (z a l g cm : ℝ) (hz : 0 < z) (ha : 0 < a) (hl : 0 < l) (hg : 0 < g) (hcm : 0 < cm) :
    (-π) * a ^ 2 * deriv (fun z ↦ cm - g * (z + (2 * l * z - z ^ 2) / a)) z = g * (π * a ^ 2 + 2 * π * a * (l - z)) := by
  have hder : HasDerivAt (fun z ↦ cm - g * (z + (2 * l * z - z ^ 2) / a)) _ z :=
    (((hasDerivAt_id' _).fun_add ((((hasDerivAt_id' _).const_mul (2 * l)).fun_sub ((hasDerivAt_id' _).fun_pow 2)).div_const a)).const_mul g).const_sub cm
  rw [hder.deriv]
  field_simp
  ring

/-- At the mouth, z = 0, the mean concentration equals cm. -/
theorem mean_concentration_at_mouth (a l g cm : ℝ) (ha : 0 < a) (hl : 0 < l) (hg : 0 < g) (hcm : 0 < cm) :
    cm - g * (0 + (2 * l * 0 - 0 ^ 2) / a) = cm := by
  ring

/-- At the floor, z = l, the mean concentration equals cm − g(l²/a + l). -/
theorem mean_concentration_at_floor (a l g cm : ℝ) (ha : 0 < a) (hl : 0 < l) (hg : 0 < g) (hcm : 0 < cm) :
    cm - g * (l + (2 * l * l - l ^ 2) / a) = cm - g * (l ^ 2 / a + l) := by
  ring

/-- At the floor, at any distance r > 0 from the axis, minus the z-derivative of the explicit part of the concentration equals g. -/
theorem explicit_part_satisfies_floor_flux_condition (r a l g cm : ℝ) (hr : 0 < r) (ha : 0 < a) (hl : 0 < l) (hg : 0 < g) (hcm : 0 < cm) :
    -deriv (fun z ↦ cm - g * (z + (2 * l * z - z ^ 2) / a) - g * (r ^ 2 / (2 * a) - a / 4)) l = g := by
  have hder : HasDerivAt (fun z ↦ cm - g * (z + (2 * l * z - z ^ 2) / a) - g * (r ^ 2 / (2 * a) - a / 4)) _ l :=
    ((((hasDerivAt_id' _).fun_add ((((hasDerivAt_id' _).const_mul (2 * l)).fun_sub ((hasDerivAt_id' _).fun_pow 2)).div_const a)).const_mul g).const_sub cm).sub_const (g * (r ^ 2 / (2 * a) - a / 4))
  rw [hder.deriv]
  ring

/-- At the mouth, the imposed concentration cm minus the explicit part equals w = g(r²/(2a) − a/4). -/
theorem correction_required_at_mouth (r a l g cm w : ℝ) (hr : 0 < r) (ha : 0 < a) (hl : 0 < l) (hg : 0 < g) (hcm : 0 < cm)
    (ew : w = g * (r ^ 2 / (2 * a) - a / 4)) :
    cm - (cm - g * (0 + (2 * l * 0 - 0 ^ 2) / a) - g * (r ^ 2 / (2 * a) - a / 4)) = w := by
  subst ew
  ring

/-- On the axis, r = 0, the correction at the mouth equals −ga/4. -/
theorem mouth_correction_on_axis (a g : ℝ) (ha : 0 < a) (hg : 0 < g) :
    g * (0 ^ 2 / (2 * a) - a / 4) = (-g) * a / 4 := by
  ring

/-- At the sidewall, r = a, the correction at the mouth equals ga/4. -/
theorem mouth_correction_at_sidewall (a g : ℝ) (ha : 0 < a) (hg : 0 < g) :
    g * (a ^ 2 / (2 * a) - a / 4) = g * a / 4 := by
  field_simp
  ring

/-- The explicit part of the concentration at the rim of the floor (r = a, z = l), lowered by ga/4, equals cm − g(l²/a + l + a/2). -/
theorem explicit_part_at_floor_rim_minus_correction_bound (a l g cm : ℝ) (ha : 0 < a) (hl : 0 < l) (hg : 0 < g) (hcm : 0 < cm) :
    cm - g * (l + (2 * l * l - l ^ 2) / a) - g * (a ^ 2 / (2 * a) - a / 4) - g * a / 4 = cm - g * (l ^ 2 / a + l + a / 2) := by
  field_simp
  ring

end SteadyDiffusionOfCopperIonsIn
